import Mathlib

/-!
# Bending anharmonicity and the Fermi term of a linear triatomic molecule

A linear triatomic molecule has a doubly degenerate bend (wavenumber w, squared dimensionless amplitude ρ², quantum number v₂) and a stretch (wavenumber ws, dimensionless coordinate q, quantum number vₛ). The harmonic motion is perturbed by f·qρ²/2 + f4·ρ⁴/24, with force constants f=φₛ₂₂ and f4=φ₂₂₂₂. Here Nv=v₂+1, uu=vₛ+½, and lv is the vibrational angular momentum l. Pp and Pm are the squared matrix elements of ρ² for Δv₂=+2 and Δv₂=−2. Ssum=2w+ws and Ddif=2w−ws. Enon is the second-order cubic energy shift from intermediate states with denominators ±ws and ±Ssum; Eres, the Fermi term, comes from those with denominators ±Ddif. Estar is the first-order quartic shift plus Enon. Energies are wavenumbers. The matrix elements and perturbation sums are taken as premises, and Nv, lv, uu, w, ws, f and f4 are assumed positive.
-/

open Real

namespace BendingAnharmonicityAndTheFermiTerm

/-- The squared raising element of ρ² exceeds the squared lowering element by Nv. -/
theorem raising_minus_lowering_squared_elements (Nv lv Pm Pp : ℝ) (hNv : 0 < Nv) (hlv : 0 < lv) (ePm : Pm = ((Nv - 1) ^ 2 - lv ^ 2) / 4)
    (ePp : Pp = ((Nv + 1) ^ 2 - lv ^ 2) / 4) :
    Pp - Pm = Nv := by
  subst ePp ePm
  ring

/-- The sum Nv² + Pp + Pm over intermediate states, which gives the mean of ρ⁴, equals (3Nv² − lv² + 1)/2. -/
theorem mean_rho_fourth_closed_form (Nv lv Pm Pp : ℝ) (hNv : 0 < Nv) (hlv : 0 < lv) (ePm : Pm = ((Nv - 1) ^ 2 - lv ^ 2) / 4)
    (ePp : Pp = ((Nv + 1) ^ 2 - lv ^ 2) / 4) :
    Nv ^ 2 + Pp + Pm = (3 * Nv ^ 2 - lv ^ 2 + 1) / 2 := by
  subst ePp ePm
  ring

/-- For Ddif ≠ 0, the six second-order contributions of the cubic coupling add up to −f²/8 times a sum of three terms: Nv²/ws, [uu·Nv + (Nv² − lv² + 1)/4]/Ssum and [uu·Nv − (Nv² − lv² + 1)/4]/Ddif. -/
theorem second_order_cubic_shift_closed_form (Nv uu lv w ws f Ddif Pm Pp Ssum Enon Eres : ℝ) (hNv : 0 < Nv) (huu : 0 < uu)
    (hlv : 0 < lv) (hw : 0 < w) (hws : 0 < ws) (hf : 0 < f) (hne : Ddif ≠ 0)
    (eDdif : Ddif = 2 * w - ws) (ePm : Pm = ((Nv - 1) ^ 2 - lv ^ 2) / 4)
    (ePp : Pp = ((Nv + 1) ^ 2 - lv ^ 2) / 4) (eSsum : Ssum = 2 * w + ws)
    (eEnon : Enon = f ^ 2 / 8 * ((-(uu + 1 / 2)) * Nv ^ 2 / ws + (uu - 1 / 2) * Nv ^ 2 / ws - (uu + 1 / 2) * Pp / Ssum + (uu - 1 / 2) * Pm / Ssum))
    (eEres : Eres = f ^ 2 / 8 * ((-(uu - 1 / 2)) * Pp / Ddif + (uu + 1 / 2) * Pm / Ddif)) :
    Enon + Eres = (-f ^ 2) / 8 * (Nv ^ 2 / ws + (uu * Nv + (Nv ^ 2 - lv ^ 2 + 1) / 4) / Ssum + (uu * Nv - (Nv ^ 2 - lv ^ 2 + 1) / 4) / Ddif) := by
  subst eEres eEnon eSsum ePp ePm eDdif
  ring

/-- The quartic shift plus the cubic shift without the Fermi term equals x₂₂*·Nv² + g₂₂*·(lv² − 1) − f²·uu·Nv/(8·Ssum), where x₂₂* = f4/16 − f²/(8·ws) − f²/(32·Ssum) and g₂₂* = −f4/48 + f²/(32·Ssum). -/
theorem anharmonic_shift_without_fermi_term (Nv uu lv w ws f f4 Pm Pp Ssum Enon Estar : ℝ) (hNv : 0 < Nv) (huu : 0 < uu)
    (hlv : 0 < lv) (hw : 0 < w) (hws : 0 < ws) (hf : 0 < f) (hf4 : 0 < f4)
    (ePm : Pm = ((Nv - 1) ^ 2 - lv ^ 2) / 4) (ePp : Pp = ((Nv + 1) ^ 2 - lv ^ 2) / 4)
    (eSsum : Ssum = 2 * w + ws)
    (eEnon : Enon = f ^ 2 / 8 * ((-(uu + 1 / 2)) * Nv ^ 2 / ws + (uu - 1 / 2) * Nv ^ 2 / ws - (uu + 1 / 2) * Pp / Ssum + (uu - 1 / 2) * Pm / Ssum))
    (eEstar : Estar = f4 / 24 * (Nv ^ 2 + Pp + Pm) + Enon) :
    Estar = (f4 / 16 - f ^ 2 / (8 * ws) - f ^ 2 / (32 * Ssum)) * Nv ^ 2 + ((-f4) / 48 + f ^ 2 / (32 * Ssum)) * (lv ^ 2 - 1) - f ^ 2 / (8 * Ssum) * uu * Nv := by
  subst eEstar eEnon eSsum ePp ePm
  field_simp
  ring

/-- The squared cubic matrix element for gaining one stretching quantum and losing two bending quanta, (f²/8)(uu + ½)·Pm, equals (f/(4√2))²(vₛ + 1)(v₂² − l²). -/
theorem squared_fermi_coupling_element (Nv uu lv f Pm : ℝ) (hNv : 0 < Nv) (huu : 0 < uu) (hlv : 0 < lv) (hf : 0 < f)
    (ePm : Pm = ((Nv - 1) ^ 2 - lv ^ 2) / 4) :
    f ^ 2 / 8 * (uu + 1 / 2) * Pm = (f / (4 * √2)) ^ 2 * (uu + 1 / 2) * ((Nv - 1) ^ 2 - lv ^ 2) := by
  subst ePm
  field_simp
  rw [Real.sq_sqrt (by positivity)]
  ring

/-- For the state 02⁰0 (uu = ½, Nv = 3, l = 0) and Ddif ≠ 0, the Fermi term of the second-order shift equals W²/Ddif, where W = f/(2√2) is the coupling of the Fermi dyad. -/
theorem dyad_fermi_term_eq_coupling_squared_over_detuning (w ws f Ddif : ℝ) (hw : 0 < w) (hws : 0 < ws) (hf : 0 < f) (hne : 2 * w - ws ≠ 0)
    (hne1 : Ddif ≠ 0) (eDdif : Ddif = 2 * w - ws) :
    f ^ 2 / 8 * ((-(1 / 2 - 1 / 2)) * (((3 + 1) ^ 2 - 0 ^ 2) / 4) / (2 * w - ws) + (1 / 2 + 1 / 2) * (((3 - 1) ^ 2 - 0 ^ 2) / 4) / (2 * w - ws)) = (f / (2 * √2)) ^ 2 / Ddif := by
  subst eDdif
  field_simp
  rw [Real.sq_sqrt (by positivity)]
  ring

end BendingAnharmonicityAndTheFermiTerm
